import Mathlib

/-!
# Transmission peaks and thresholds of the vacuum Rabi doublet

A spin couples resonantly, with strength g, to a cavity mode. The rotating-wave approximation, Markovian damping and linear response about the ground state are assumed. Rates are angular and positive: k is the cavity energy decay rate, Gm the spin coherence decay rate, and Ssum = Gm+k/2. At probe detuning d the transmission is T = κ₁κ₂/Wd, with port rates κ₁, κ₂ and Wd = |k/2−i·d+g²/(Gm−i·d)|². As a function of y = d²+Gm², Wd is smallest at Yp = g√(g²+2·Gm·Ssum). Dp = Yp−Gm², when positive, is the squared detuning of the two transmission peaks; the doublet threshold g_c is the coupling where Dp vanishes. The squared coupling above which the real parts of the transmission amplitude's poles split is gp2 = (k/2−Gm)²/4. Finally, qq = √(g²+2·Gm²).
-/

open Real

namespace TransmissionPeaksAndThresholdsOfThe

/-- At positive detuning d, the scaled inverse transmission Wd = κ₁κ₂/T equals y + Yp²/y + k²/4 − Gm² − 2g², where y = d² + Gm². -/
theorem inverse_transmission_in_terms_of_y (g Gm k d Ssum Wd : ℝ) (hg : 0 < g) (hGm : 0 < Gm) (hk : 0 < k) (hd : 0 < d)
    (eSsum : Ssum = Gm + k / 2)
    (eWd : Wd = ((g ^ 2 + Gm * k / 2 - d ^ 2) ^ 2 + d ^ 2 * Ssum ^ 2) / (d ^ 2 + Gm ^ 2)) :
    d ^ 2 + Gm ^ 2 + (g * √(g ^ 2 + 2 * Gm * (Gm + k / 2))) ^ 2 / (d ^ 2 + Gm ^ 2) + k ^ 2 / 4 - Gm ^ 2 - 2 * g ^ 2 = Wd := by
  subst eWd eSsum
  field_simp
  rw [Real.sq_sqrt (by positivity)]
  ring

/-- At the line centre, y = Gm², the expression for κ₁κ₂/T equals (g² + Gm·k/2)²/Gm². -/
theorem inverse_transmission_at_line_centre (g Gm k : ℝ) (hg : 0 < g) (hGm : 0 < Gm) (hk : 0 < k) :
    Gm ^ 2 + (g * √(g ^ 2 + 2 * Gm * (Gm + k / 2))) ^ 2 / Gm ^ 2 + k ^ 2 / 4 - Gm ^ 2 - 2 * g ^ 2 = (g ^ 2 + Gm * k / 2) ^ 2 / Gm ^ 2 := by
  field_simp
  rw [Real.sq_sqrt (by positivity)]
  ring

/-- The expression for κ₁κ₂/T at the line centre, y = Gm², exceeds its value at y = Yp by Dp²/Gm². When the doublet exists, y = Yp corresponds to its peaks. -/
theorem inverse_transmission_centre_minus_peak (g Gm k Dp Ssum Yp : ℝ) (hg : 0 < g) (hGm : 0 < Gm) (hk : 0 < k)
    (eDp : Dp = (-Gm ^ 2) + g * √(g ^ 2 + 2 * Gm * (Gm + k / 2))) (eSsum : Ssum = Gm + k / 2)
    (eYp : Yp = g * √(g ^ 2 + 2 * Gm * Ssum)) :
    Gm ^ 2 + (g * √(g ^ 2 + 2 * Gm * (Gm + k / 2))) ^ 2 / Gm ^ 2 + k ^ 2 / 4 - Gm ^ 2 - 2 * g ^ 2 - (Yp + (g * √(g ^ 2 + 2 * Gm * (Gm + k / 2))) ^ 2 / Yp + k ^ 2 / 4 - Gm ^ 2 - 2 * g ^ 2) = Dp ^ 2 / Gm ^ 2 := by
  subst eYp eSsum eDp
  field_simp
  ring

/-- At the pole-splitting threshold g² = gp2, the quantity g⁴ + 2g²·Gm·Ssum − Gm⁴, which is positive when there are two peaks, equals Ssum²(Ssum² − 8·Gm²)/16. -/
theorem doublet_criterion_at_pole_splitting_threshold (Gm k Ssum gp2 : ℝ) (hGm : 0 < Gm) (hk : 0 < k) (eSsum : Ssum = Gm + k / 2)
    (egp2 : gp2 = (k / 2 - Gm) ^ 2 / 4) :
    gp2 ^ 2 + 2 * gp2 * Gm * Ssum - Gm ^ 4 = Ssum ^ 2 * (Ssum ^ 2 - 8 * Gm ^ 2) / 16 := by
  subst egp2 eSsum
  ring

/-- At k = (1 + √2)·Gm, the leading term of g_c² for large k, Gm³/k, equals its leading term for small k, Gm²(√2 − 1). -/
theorem leading_terms_of_doublet_threshold_meet (Gm : ℝ) (hGm : 0 < Gm) :
    Gm ^ 3 / ((1 + √2) * Gm) = Gm ^ 2 * (√2 - 1) := by
  grind

/-- The dependence of Yp on the cavity decay rate k can be written as Yp = g√(qq² + Gm·k). -/
theorem peak_parameter_in_terms_of_cavity_decay_rate (g Gm k Ssum Yp qq : ℝ) (hg : 0 < g) (hGm : 0 < Gm) (hk : 0 < k)
    (eSsum : Ssum = Gm + k / 2) (eYp : Yp = g * √(g ^ 2 + 2 * Gm * Ssum))
    (eqq : qq = √(g ^ 2 + 2 * Gm ^ 2)) :
    Yp = g * √(qq ^ 2 + Gm * k) := by
  subst eqq eYp eSsum
  rw [Real.sq_sqrt (by positivity)]
  ring

/-- At k = 0, the expression Dp for the squared peak detuning equals g·qq − Gm². -/
theorem squared_peak_detuning_at_zero_cavity_decay (g Gm qq : ℝ) (hg : 0 < g) (hGm : 0 < Gm) (eqq : qq = √(g ^ 2 + 2 * Gm ^ 2)) :
    (-Gm ^ 2) + g * √(g ^ 2 + 2 * Gm * (Gm + 0 / 2)) = g * qq - Gm ^ 2 := by
  subst eqq
  ring

/-- At fixed g and Gm, the derivative with respect to k of the expression Dp for the squared peak detuning equals g·Gm/(2·qq) at k = 0. -/
theorem slope_of_squared_peak_detuning_at_zero_cavity_decay (g Gm qq : ℝ) (hg : 0 < g) (hGm : 0 < Gm) (eqq : qq = √(g ^ 2 + 2 * Gm ^ 2)) :
    deriv (fun k ↦ (-Gm ^ 2) + g * √(g ^ 2 + 2 * Gm * (Gm + k / 2))) 0 = g * Gm / (2 * qq) := by
  subst eqq
  have hder : HasDerivAt (fun k ↦ (-Gm ^ 2) + g * √(g ^ 2 + 2 * Gm * (Gm + k / 2))) _ 0 :=
    (((((((hasDerivAt_id' _).div_const 2).const_add Gm).const_mul (2 * Gm)).const_add (g ^ 2)).sqrt (by positivity)).const_mul g).const_add (-Gm ^ 2)
  rw [hder.deriv]
  ring

end TransmissionPeaksAndThresholdsOfThe
